import Mathlib

/-!
# Spectral density of exponentially correlated frequency noise

The frequency of a microwave source that drives a spin qubit fluctuates about its nominal value. The frequency deviation, in cycles per unit time, is a stationary noise with zero mean and the correlation function (kk·bb/2)·exp(−bb·|τ|). Here τ, written tau in the theorems, is the time difference, taken positive, and bb is the inverse of the correlation time. The symbol off is the offset frequency at which the noise is analysed, in cycles per unit time. The one-sided spectral density of the frequency deviation is four times the integral of the correlation function times cos(2π·off·τ) over τ from 0 to ∞. The constant kk is half of this density in the limit off → 0.
-/

open Real

namespace SpectralDensityOfExponentiallyCorrelatedFrequency

/-- The derivative with respect to the time difference tau of the given closed expression is the exponentially decaying correlation factor times the cosine at the offset frequency. The expression is thus an antiderivative of the integrand of the spectral density, up to the constant prefactor. -/
theorem deriv_antiderivative_exp_mul_cos (bb off tau : ℝ) (hbb : 0 < bb) (hoff : 0 < off) (htau : 0 < tau) :
    deriv (fun tau ↦ exp ((-bb) * tau) * (2 * π * off * sin (2 * π * off * tau) - bb * cos (2 * π * off * tau)) / (bb ^ 2 + 4 * π ^ 2 * off ^ 2)) tau = exp ((-bb) * tau) * cos (2 * π * off * tau) := by
  have hder : HasDerivAt (fun tau ↦ exp ((-bb) * tau) * (2 * π * off * sin (2 * π * off * tau) - bb * cos (2 * π * off * tau)) / (bb ^ 2 + 4 * π ^ 2 * off ^ 2)) _ tau :=
    (((hasDerivAt_id' _).const_mul (-bb)).exp.fun_mul ((((hasDerivAt_id' _).const_mul (2 * π * off)).sin.const_mul (2 * π * off)).fun_sub (((hasDerivAt_id' _).const_mul (2 * π * off)).cos.const_mul bb))).div_const (bb ^ 2 + 4 * π ^ 2 * off ^ 2)
  rw [hder.deriv]
  field_simp
  ring

/-- With the antiderivative set to 0 at the upper limit and evaluated at time difference 0 at the lower limit, the expression for the one-sided density of the frequency noise equals a Lorentzian in the offset frequency. -/
theorem lorentzian_density_from_antiderivative_limits (kk bb off : ℝ) (hkk : 0 < kk) (hbb : 0 < bb) (hoff : 0 < off) :
    4 * (kk * bb / 2) * (0 - exp ((-bb) * 0) * (2 * π * off * sin (2 * π * off * 0) - bb * cos (2 * π * off * 0)) / (bb ^ 2 + 4 * π ^ 2 * off ^ 2)) = 2 * kk * bb ^ 2 / (bb ^ 2 + 4 * π ^ 2 * off ^ 2) := by
  simp
  ring

end SpectralDensityOfExponentiallyCorrelatedFrequency
